import Mathlib

/-!
# Potts model: the loop sum of a 2×2 lattice and the bond weight

In the q-state Potts model on a square lattice, neighbouring spins have energy −J when equal and zero otherwise. The symbol kk is the coupling K = J/(k_B T), n = √q, and x = v/n is the bond weight, with v = e^K − 1. The theorems take n, x and kk as positive reals.

On N sites the partition function is Z = n^N Z_loop. The loop sum Z_loop adds x^|G| n^ℓ over all sets G of occupied bonds, where |G| counts these bonds and ℓ the loops bounding their clusters.

For the 2×2 lattice, a ring of four bonds, Zl denotes Z_loop. Its value n⁴ + 4xn³ + 6x²n² + 4x³n + x⁴n², obtained by counting loops, is a hypothesis. The sum over spins on this ring is taken as (q + v)⁴ + (q − 1)v⁴.
-/

open Real

namespace PottsModelTheLoopSumOf

/-- For the 2×2 lattice, the spin sum (q + v)⁴ + (q − 1)v⁴, with q = n² and v = nx, equals n⁴ times the loop sum Zl. -/
theorem ring_spin_sum_eq_n_pow_four_mul_loop_sum (x n Zl : ℝ) (hx : 0 < x) (hn : 0 < n)
    (eZl : Zl = n ^ 4 + 4 * x * n ^ 3 + 6 * x ^ 2 * n ^ 2 + 4 * x ^ 3 * n + x ^ 4 * n ^ 2) :
    (n ^ 2 + n * x) ^ 4 + (n ^ 2 - 1) * (n * x) ^ 4 = n ^ 4 * Zl := by
  subst eZl
  ring

/-- The loop sum Zl of the 2×2 lattice equals x⁴ times (1 + n/x)⁴ + n² − 1, a polynomial in the inverse bond weight 1/x. -/
theorem ring_loop_sum_in_terms_of_inverse_bond_weight (x n Zl : ℝ) (hx : 0 < x) (hn : 0 < n)
    (eZl : Zl = n ^ 4 + 4 * x * n ^ 3 + 6 * x ^ 2 * n ^ 2 + 4 * x ^ 3 * n + x ^ 4 * n ^ 2) :
    Zl = x ^ 4 * ((1 + n / x) ^ 4 + n ^ 2 - 1) := by
  subst eZl
  field_simp
  ring

/-- At fixed n, the derivative of the bond weight x = (e^K − 1)/n with respect to the coupling K equals x + 1/n. -/
theorem deriv_bond_weight_wrt_coupling (n kk : ℝ) (hn : 0 < n) (hkk : 0 < kk) :
    deriv (fun kk ↦ (exp kk - 1) / n) kk = (exp kk - 1) / n + 1 / n := by
  have hder : HasDerivAt (fun kk ↦ (exp kk - 1) / n) _ kk :=
    ((hasDerivAt_id' _).exp.sub_const 1).div_const n
  rw [hder.deriv]
  ring

end PottsModelTheLoopSumOf
